import Mathlib

/-!
# Reaction rates on stepped fcc(111) surfaces

An ideal, unrelaxed vicinal fcc surface has (111) terraces of equal width, separated by straight steps one atomic layer high. Each exposed atom is one reaction site, and the sites react independently. A terrace has n close-packed atomic rows, edge row included. Edge atoms react at the rate rs per site, all other exposed atoms at the rate rt. The mean rate per exposed atom is ra on a surface with n rows per terrace and rb on one with n + y rows and the same step type. The nearest-neighbour distance is dd, and w is the distance between neighbouring rows within a terrace. Projected onto the terrace plane, the step spacing is (n − 1/3)·w for (100) steps and (n − 2/3)·w for (111) steps. Rates per area refer to this projected area.
-/

open Real

namespace ReactionRatesOnSteppedFccSurfaces

/-- The rate per terrace site follows from the mean rates per exposed atom on two surfaces with n and n + y rows per terrace. It is the difference between row number times mean rate on the two surfaces, divided by the difference y in row number. -/
theorem terrace_rate_from_two_terrace_widths (n rt rs y ra rb : ℝ) (hn : 0 < n) (hrt : 0 < rt) (hrs : 0 < rs) (hy : 0 < y)
    (era : ra = ((n - 1) * rt + rs) / n) (erb : rb = ((n + y - 1) * rt + rs) / (n + y)) :
    ((n + y) * rb - n * ra) / y = rt := by
  subst erb era
  field_simp
  ring

/-- The rate per edge atom equals n times the mean rate per exposed atom, minus n − 1 times the rate per terrace site. -/
theorem edge_rate_from_mean_rate_and_terrace_rate (n rt rs ra : ℝ) (hn : 0 < n) (hrt : 0 < rt) (hrs : 0 < rs)
    (era : ra = ((n - 1) * rt + rs) / n) :
    n * ra - (n - 1) * rt = rs := by
  subst era
  field_simp
  ring

/-- For (100) steps, the rate per projected area is the step-free terrace value rt/(w·dd) plus a step term. The step term is the edge-atom rate minus two thirds of the terrace-site rate, divided by the projected area per edge atom. -/
theorem rate_per_projected_area_for_100_steps (n dd w rt rs : ℝ) (hn : 0 < n) (hdd : 0 < dd) (hw : 0 < w) (hrt : 0 < rt) (hrs : 0 < rs)
    (hne : (n - 1 / 3) * w * dd ≠ 0) :
    ((n - 1) * rt + rs) / ((n - 1 / 3) * w * dd) = rt / (w * dd) + (rs - 2 * rt / 3) / ((n - 1 / 3) * w * dd) := by
  grind

/-- For (111) steps, the rate per projected area is the step-free terrace value rt/(w·dd) plus a step term. The step term is the edge-atom rate minus one third of the terrace-site rate, divided by the projected area per edge atom. -/
theorem rate_per_projected_area_for_111_steps (n dd w rt rs : ℝ) (hn : 0 < n) (hdd : 0 < dd) (hw : 0 < w) (hrt : 0 < rt) (hrs : 0 < rs)
    (hne : (n - 2 / 3) * w * dd ≠ 0) :
    ((n - 1) * rt + rs) / ((n - 2 / 3) * w * dd) = rt / (w * dd) + (rs - rt / 3) / ((n - 2 / 3) * w * dd) := by
  grind

end ReactionRatesOnSteppedFccSurfaces
